import Mathlib

/-!
# Curvature and film stress of a coated (001) cubic wafer

A film is bonded to a cubic crystal plate, both uniformly thick and linear elastic, with [001] along the plate normal. On the undeformed plate the film carries a uniform equibiaxial built-in stress. Without external load, and away from the edge, the plate bends with normals staying straight and normal.

c11 and c12 are the elastic constants of a cubic layer, which determine its biaxial modulus. Bs and Bf are the biaxial moduli of substrate and film, hs and hf their thicknesses. S is the thickness-averaged film stress in the bent plate, with tension positive. e0 is the in-plane strain at the substrate's middle plane, and kap is the curvature, positive when the film side is concave. zf is the distance from the substrate's middle plane to that of the film. gs is the ratio of built-in stress to S.
-/

open Real

namespace CurvatureAndFilmStressOfA

/-- The biaxial modulus of a cubic layer on its (001) plane, c11 + c12 − 2c12²/c11, equals the factored form (c11 − c12)(c11 + 2c12)/c11. -/
theorem biaxial_modulus_eq_factored_form (c11 c12 : ℝ) (hc11 : 0 < c11) (hc12 : 0 < c12) :
    c11 + c12 - 2 * c12 ^ 2 / c11 = (c11 - c12) * (c11 + 2 * c12) / c11 := by
  field_simp
  ring

/-- The curvature for finite film thickness equals the Stoney value 6·S·hf/(Bs·hs²) times a correction factor that depends only on the thickness ratio hf/hs and the modulus ratio Bf/Bs. -/
theorem curvature_eq_stoney_mul_thickness_correction (S hs hf Bs Bf kap : ℝ) (hS : 0 < S) (hhs : 0 < hs) (hhf : 0 < hf) (hBs : 0 < Bs)
    (hBf : 0 < Bf) (ekap : kap = 6 * S * hf * (hs + hf) / (Bs * hs ^ 3 + Bf * hf ^ 3)) :
    kap = 6 * S * hf / (Bs * hs ^ 2) * (1 + hf / hs) / (1 + Bf / Bs * (hf / hs) ^ 3) := by
  subst ekap
  field_simp

/-- For the given mid-plane strain and curvature, removing the stress change due to deformation from the mean film stress S gives the built-in stress as S·gs. -/
theorem built_in_stress_eq_mean_stress_mul_ratio (S hs hf Bs Bf e0 gs kap zf : ℝ) (hS : 0 < S) (hhs : 0 < hs) (hhf : 0 < hf)
    (hBs : 0 < Bs) (hBf : 0 < Bf) (ee0 : e0 = (-S) * hf / (Bs * hs))
    (egs : gs = 1 + Bf * hf / (Bs * hs) + 3 * Bf * hf / (Bs * hs) * (1 + hf / hs) ^ 2 / (1 + Bf / Bs * (hf / hs) ^ 3))
    (ekap : kap = 6 * S * hf * (hs + hf) / (Bs * hs ^ 3 + Bf * hf ^ 3))
    (ezf : zf = (hs + hf) / 2) :
    S - Bf * (e0 - kap * zf) = S * gs := by
  subst ezf ekap egs ee0
  field_simp
  ring

/-- The derivative of the ratio of built-in to mean film stress with respect to the film thickness hf, taken at hf = 0, is 4·Bf/(Bs·hs). -/
theorem deriv_stress_ratio_at_zero_film_thickness (hs Bs Bf : ℝ) (hhs : 0 < hs) (hBs : 0 < Bs) (hBf : 0 < Bf)
    (hne : 1 + Bf / Bs * (0 / hs) ^ 3 ≠ 0) :
    deriv (fun hf ↦ 1 + Bf * hf / (Bs * hs) + 3 * Bf * hf / (Bs * hs) * (1 + hf / hs) ^ 2 / (1 + Bf / Bs * (hf / hs) ^ 3)) 0 = 4 * Bf / (Bs * hs) := by
  have hder : HasDerivAt (fun hf ↦ 1 + Bf * hf / (Bs * hs) + 3 * Bf * hf / (Bs * hs) * (1 + hf / hs) ^ 2 / (1 + Bf / Bs * (hf / hs) ^ 3)) _ 0 :=
    ((((hasDerivAt_id' _).const_mul Bf).div_const (Bs * hs)).const_add 1).fun_add (((((hasDerivAt_id' _).const_mul (3 * Bf)).div_const (Bs * hs)).fun_mul ((((hasDerivAt_id' _).div_const hs).const_add 1).fun_pow 2)).fun_div (((((hasDerivAt_id' _).div_const hs).fun_pow 3).const_mul (Bf / Bs)).const_add 1) (by positivity))
  rw [hder.deriv]
  ring

end CurvatureAndFilmStressOfA
